import Mathlib

/-!
# Mean Coulomb energy of the d² configuration

Two electrons occupy a 3d shell outside frozen closed shells, as in the free V³⁺ ion. The Hamiltonian is nonrelativistic and spin-independent, without external field, and states are restricted to this configuration. The electrons' repulsion is expressed through the Slater integrals F⁰, F², F⁴ (superscripts are labels). The symbols are x2 = F²/49 and x4 = F⁴/441, both positive.

The term energies, measured from F⁰, are taken as given:
¹S (1 state): 14·x2 + 126·x4
³P (9 states): 7·x2 − 84·x4
¹D (5 states): −3·x2 + 36·x4
³F (21 states): −8·x2 − 9·x4
¹G (9 states): 4·x2 + x4

Independently, the sum rules for the Slater–Condon coefficients give the mean repulsion energy of the 45 states as F⁰ − (2/63)(F² + F⁴). The theorems check algebraically that the weighted mean of the term energies agrees with this value.
-/

open Real

namespace MeanCoulombEnergyOfTheD

/-- The energies of ¹S, ³P, ¹D, ³F and ¹G, measured from F⁰ and weighted by their 1, 9, 5, 21 and 9 states, have the mean −(14/9)·x2 − 14·x4. -/
theorem weighted_mean_of_d2_term_energies (x2 x4 : ℝ) (hx2 : 0 < x2) (hx4 : 0 < x4) :
    (14 * x2 + 126 * x4 + 9 * (7 * x2 - 84 * x4) + 5 * ((-3) * x2 + 36 * x4) + 21 * ((-8) * x2 - 9 * x4) + 9 * (4 * x2 + x4)) / 45 = (-14) / 9 * x2 - 14 * x4 := by
  ring

/-- The weighted mean −(14/9)·x2 − 14·x4 equals −(2/63)(F² + F⁴), the sum-rule value measured from F⁰, where F² = 49·x2 and F⁴ = 441·x4. -/
theorem weighted_mean_equals_sum_rule_value (x2 x4 : ℝ) (hx2 : 0 < x2) (hx4 : 0 < x4) :
    (-14) / 9 * x2 - 14 * x4 = (-2) / 63 * (49 * x2 + 441 * x4) := by
  ring

end MeanCoulombEnergyOfTheD
